import Mathlib

/-!
# First correction to the saddle-point law for competing exponentials

For s, c, p > 0 and real m, consider I_m = ∫₀^∞ x^m exp(−sx − cx^(−p)) dx. The exponential has its saddle at x₀ = (pc/s)^(1/(p+1)). Put λ = s·x₀ and nu = m+1, and define the rescaled variable v by x = x₀·exp(v/√λ). For large λ at fixed p and m, the integrand in v is proportional to exp(−(p+1)v²/2 + E₁/√λ + E₂/λ + …), where E₁ = nu·v − (1−p²)v³/6 and E₂ = −(1+p³)v⁴/24.

The following is taken as given. I_m equals its leading saddle-point value times 1 + b_m/λ + O(λ⁻²). The correction coefficient b_m is the average of E₁²/2 + E₂ over the normalized Gaussian proportional to exp(−(p+1)v²/2), in which v², v⁴ and v⁶ average to 1/(p+1), 3/(p+1)² and 15/(p+1)³.
-/

open Real

namespace FirstCorrectionToTheSaddlePoint

/-- Half the square of E₁ expands as nu²v²/2 − nu(1−p²)v⁴/6 + (1−p²)²v⁶/72. -/
theorem half_square_of_first_order_exponent_term (p v nu : ℝ) (hp : 0 < p) :
    (nu * v - (1 - p ^ 2) * v ^ 3 / 6) ^ 2 / 2 = nu ^ 2 * v ^ 2 / 2 - nu * (1 - p ^ 2) * v ^ 4 / 6 + (1 - p ^ 2) ^ 2 * v ^ 6 / 72 := by
  ring

/-- The four Gaussian-averaged terms that make up b_m add up to [12·nu(nu+p−1) + 2p² − 7p + 2]/(24(p+1)). -/
theorem correction_coefficient_over_common_denominator (p nu : ℝ) (hp : 0 < p) :
    nu ^ 2 / (2 * (p + 1)) - nu * (1 - p ^ 2) / (2 * (p + 1) ^ 2) + 5 * (1 - p ^ 2) ^ 2 / (24 * (p + 1) ^ 3) - (1 + p ^ 3) / (8 * (p + 1) ^ 2) = (12 * nu * (nu + p - 1) + 2 * p ^ 2 - 7 * p + 2) / (24 * (p + 1)) := by
  field_simp
  ring

/-- With nu = m+1, the numerator of b_m over the denominator 24(p+1) equals 12m(m+p+1) + (p+2)(2p+1). -/
theorem correction_numerator_in_terms_of_m (p m : ℝ) (hp : 0 < p) :
    12 * (m + 1) * (m + 1 + p - 1) + 2 * p ^ 2 - 7 * p + 2 = 12 * m * (m + p + 1) + (p + 2) * (2 * p + 1) := by
  ring

/-- The difference b_(m+1) − b_m, written with the m-independent term cancelled, equals (2m+p+2)/(2(p+1)). -/
theorem correction_coefficient_first_difference (p m : ℝ) (hp : 0 < p) :
    (12 * (m + 1) * (m + p + 2) - 12 * m * (m + p + 1)) / (24 * (p + 1)) = (2 * m + p + 2) / (2 * (p + 1)) := by
  field_simp
  ring

/-- The second difference b_(m+2) − 2b_(m+1) + b_m, written with the m-independent term cancelled, equals 1/(p+1). -/
theorem correction_coefficient_second_difference (p m : ℝ) (hp : 0 < p) :
    (12 * (m + 2) * (m + p + 3) - 24 * (m + 1) * (m + p + 2) + 12 * m * (m + p + 1)) / (24 * (p + 1)) = 1 / (p + 1) := by
  field_simp
  ring

/-- For p = 1, the expression for b_m reduces to (4·nu² − 1)/16. -/
theorem correction_coefficient_at_p_one (nu : ℝ) :
    (12 * nu * (nu + 1 - 1) + 2 * 1 ^ 2 - 7 * 1 + 2) / (24 * (1 + 1)) = (4 * nu ^ 2 - 1) / 16 := by
  ring

end FirstCorrectionToTheSaddlePoint
